import Mathlib

/-!
# Hückel matching and characteristic polynomials of naphthalene and azulene

In the Hückel model (orthonormal orbitals, uniform on-site energy α, uniform nearest-neighbour hopping β<0, noninteracting electrons), the levels are α+βx at the roots of the characteristic polynomial det(xI−A), where A is the carbon skeleton's adjacency matrix. Dropping its cycle terms gives the matching polynomial. Naphthalene and azulene are ten-site rings with an extra bond 1–6 and 1–5, respectively.

The polynomial variable is x. The matching polynomials p2, p3, p4, p5 of open chains with 2–5 sites follow the recurrence pᵣ = x·pᵣ₋₁ − pᵣ₋₂, with p₀=1, p₁=x. Mring, Mnap and Maz are the matching polynomials of the ten-site ring, naphthalene and azulene; Pnap and Paz are the latter two's characteristic polynomials. For real y, qy is p4 and Dy is −Maz, both at x=iy. The recurrence and the other polynomials' explicit forms are hypotheses.
-/

open Real

namespace HCkelMatchingAndCharacteristicPolynomials

/-- The chain recurrence gives x³ − 2x as the matching polynomial of the three-site chain. -/
theorem three_site_chain_matching_polynomial (x p2 p3 : ℝ) (ep2 : p2 = x * x - 1) (ep3 : p3 = x * p2 - x) :
    p3 = x ^ 3 - 2 * x := by
  subst ep3 ep2
  ring

/-- The chain recurrence gives x⁴ − 3x² + 1 as the matching polynomial of the four-site chain. -/
theorem four_site_chain_matching_polynomial (x p2 p3 p4 : ℝ) (ep2 : p2 = x * x - 1) (ep3 : p3 = x * p2 - x) (ep4 : p4 = x * p3 - p2) :
    p4 = x ^ 4 - 3 * x ^ 2 + 1 := by
  subst ep4 ep3 ep2
  ring

/-- The chain recurrence gives x⁵ − 4x³ + 3x as the matching polynomial of the five-site chain. -/
theorem five_site_chain_matching_polynomial (x p2 p3 p4 p5 : ℝ) (ep2 : p2 = x * x - 1) (ep3 : p3 = x * p2 - x)
    (ep4 : p4 = x * p3 - p2) (ep5 : p5 = x * p4 - p3) :
    p5 = x ^ 5 - 4 * x ^ 3 + 3 * x := by
  subst ep5 ep4 ep3 ep2
  ring

/-- The square of the four-site chain's matching polynomial is x⁸ − 6x⁶ + 11x⁴ − 6x² + 1. -/
theorem four_site_chain_polynomial_squared (x p2 p3 p4 : ℝ) (ep2 : p2 = x * x - 1) (ep3 : p3 = x * p2 - x) (ep4 : p4 = x * p3 - p2) :
    p4 ^ 2 = x ^ 8 - 6 * x ^ 6 + 11 * x ^ 4 - 6 * x ^ 2 + 1 := by
  subst ep4 ep3 ep2
  ring

/-- The product of the matching polynomials of the three-site and five-site chains is one less than the square of that of the four-site chain. -/
theorem three_and_five_site_chain_product (x p2 p3 p4 p5 : ℝ) (ep2 : p2 = x * x - 1) (ep3 : p3 = x * p2 - x)
    (ep4 : p4 = x * p3 - p2) (ep5 : p5 = x * p4 - p3) :
    p3 * p5 = p4 ^ 2 - 1 := by
  subst ep5 ep4 ep3 ep2
  ring

/-- Subtracting the square of the four-site chain polynomial from the matching polynomial of the ten-site ring gives the matching polynomial of naphthalene. -/
theorem naphthalene_matching_polynomial_from_ring (x Mnap Mring p2 p3 p4 : ℝ)
    (eMnap : Mnap = x ^ 10 - 11 * x ^ 8 + 41 * x ^ 6 - 61 * x ^ 4 + 31 * x ^ 2 - 3)
    (eMring : Mring = x ^ 10 - 10 * x ^ 8 + 35 * x ^ 6 - 50 * x ^ 4 + 25 * x ^ 2 - 2)
    (ep2 : p2 = x * x - 1) (ep3 : p3 = x * p2 - x) (ep4 : p4 = x * p3 - p2) :
    Mring - p4 ^ 2 = Mnap := by
  subst ep4 ep3 ep2 eMring eMnap
  ring

/-- Subtracting the product of the three-site and five-site chain polynomials from the matching polynomial of the ten-site ring gives the matching polynomial of azulene. -/
theorem azulene_matching_polynomial_from_ring (x Maz Mring p2 p3 p4 p5 : ℝ)
    (eMaz : Maz = x ^ 10 - 11 * x ^ 8 + 41 * x ^ 6 - 61 * x ^ 4 + 31 * x ^ 2 - 2)
    (eMring : Mring = x ^ 10 - 10 * x ^ 8 + 35 * x ^ 6 - 50 * x ^ 4 + 25 * x ^ 2 - 2)
    (ep2 : p2 = x * x - 1) (ep3 : p3 = x * p2 - x) (ep4 : p4 = x * p3 - p2)
    (ep5 : p5 = x * p4 - p3) :
    Mring - p3 * p5 = Maz := by
  subst ep5 ep4 ep3 ep2 eMring eMaz
  ring

/-- Adding the cycle terms −4·p4 for the two six-membered rings and −2 for the perimeter to naphthalene's matching polynomial gives its characteristic polynomial. -/
theorem naphthalene_characteristic_polynomial_from_cycle_terms (x Mnap Pnap p2 p3 p4 : ℝ)
    (eMnap : Mnap = x ^ 10 - 11 * x ^ 8 + 41 * x ^ 6 - 61 * x ^ 4 + 31 * x ^ 2 - 3)
    (ePnap : Pnap = x ^ 10 - 11 * x ^ 8 + 41 * x ^ 6 - 65 * x ^ 4 + 43 * x ^ 2 - 9)
    (ep2 : p2 = x * x - 1) (ep3 : p3 = x * p2 - x) (ep4 : p4 = x * p3 - p2) :
    Mnap - 4 * p4 - 2 = Pnap := by
  subst ep4 ep3 ep2 ePnap eMnap
  ring

/-- Adding the cycle terms −2·p5 for the five-membered ring, −2·p3 for the seven-membered ring and −2 for the perimeter to azulene's matching polynomial gives its characteristic polynomial. -/
theorem azulene_characteristic_polynomial_from_cycle_terms (x Maz Paz p2 p3 p4 p5 : ℝ)
    (eMaz : Maz = x ^ 10 - 11 * x ^ 8 + 41 * x ^ 6 - 61 * x ^ 4 + 31 * x ^ 2 - 2)
    (ePaz : Paz = x ^ 10 - 11 * x ^ 8 + 41 * x ^ 6 - 2 * x ^ 5 - 61 * x ^ 4 + 6 * x ^ 3 + 31 * x ^ 2 - 2 * x - 4)
    (ep2 : p2 = x * x - 1) (ep3 : p3 = x * p2 - x) (ep4 : p4 = x * p3 - p2)
    (ep5 : p5 = x * p4 - p3) :
    Maz - 2 * p5 - 2 * p3 - 2 = Paz := by
  subst ep5 ep4 ep3 ep2 ePaz eMaz
  ring

/-- Azulene's characteristic polynomial equals its matching polynomial plus the single term −2x·p4 for both odd rings and the term −2 for the perimeter. -/
theorem azulene_characteristic_polynomial_via_four_site_chain (x Maz Paz p2 p3 p4 : ℝ)
    (eMaz : Maz = x ^ 10 - 11 * x ^ 8 + 41 * x ^ 6 - 61 * x ^ 4 + 31 * x ^ 2 - 2)
    (ePaz : Paz = x ^ 10 - 11 * x ^ 8 + 41 * x ^ 6 - 2 * x ^ 5 - 61 * x ^ 4 + 6 * x ^ 3 + 31 * x ^ 2 - 2 * x - 4)
    (ep2 : p2 = x * x - 1) (ep3 : p3 = x * p2 - x) (ep4 : p4 = x * p3 - p2) :
    Maz - 2 * x * p4 - 2 = Paz := by
  subst ep4 ep3 ep2 ePaz eMaz
  ring

/-- For y > 0, the polynomial Dy, the negative of azulene's matching polynomial at iy, equals (y² + 5)·qy² − 3, where qy = y⁴ + 3y² + 1. -/
theorem azulene_matching_polynomial_on_imaginary_axis (y Dy qy : ℝ) (hy : 0 < y)
    (eDy : Dy = y ^ 10 + 11 * y ^ 8 + 41 * y ^ 6 + 61 * y ^ 4 + 31 * y ^ 2 + 2)
    (eqy : qy = y ^ 4 + 3 * y ^ 2 + 1) :
    Dy = (y ^ 2 + 5) * qy ^ 2 - 3 := by
  subst eqy eDy
  ring

/-- The characteristic polynomial of naphthalene factorizes as (x² − 1)(x⁴ − 3x² + 1)(x⁴ − 7x² + 9). -/
theorem naphthalene_characteristic_polynomial_factorization (x Pnap : ℝ)
    (ePnap : Pnap = x ^ 10 - 11 * x ^ 8 + 41 * x ^ 6 - 65 * x ^ 4 + 43 * x ^ 2 - 9) :
    (x ^ 2 - 1) * (x ^ 4 - 3 * x ^ 2 + 1) * (x ^ 4 - 7 * x ^ 2 + 9) = Pnap := by
  subst ePnap
  ring

end HCkelMatchingAndCharacteristicPolynomials
